import Mathlib

/-!
# The Coulomb cusp and the momentum-space tail of an orbital

An electron occupies the spherically symmetric ground state ψ of a central potential behaving as −(nuclear charge)/r near the nucleus (nonrelativistic, atomic units). The wave number is k, and the momentum density is the squared Fourier transform of ψ divided by (2π)³.

In the first theorem Zs is the nuclear charge and p0 = ψ(0). The cusp ψ′(0) = −Zs·p0 gives the transform the leading large-k term 8π·Zs·p0/k⁴, taken as given; nT is the momentum density's leading term.

The second concerns the Hulthén orbital ψ(r) = ψ(0)·(exp(−ar) − exp(−br))/((b − a)r), with nuclear charge Z, screening parameter λ and decay constants a = Z − λ, b = Z + λ; ft is its transform divided by ψ(0). Taken as given: the transform is 4π/k times the sine transform of rψ, and exp(−ar) has sine transform k/(k² + a²).
-/

open Real

namespace TheCoulombCuspAndTheMomentum

/-- Squaring the transform's leading term 8π·Zs·p0/k⁴ and dividing by (2π)³ gives the momentum density's leading term nT = 8·Zs²·p0²/(πk⁸). -/
theorem momentum_density_leading_term_from_transform_tail (k Zs p0 nT : ℝ) (hk : 0 < k) (hZs : 0 < Zs) (hp0 : 0 < p0)
    (enT : nT = 8 * Zs ^ 2 * p0 ^ 2 / (π * k ^ 8)) :
    (8 * π * Zs * p0 / k ^ 4) ^ 2 / (2 * π) ^ 3 = nT := by
  subst enT
  field_simp
  ring

/-- For positive k and distinct positive decay constants a and b with Z = (a + b)/2, the difference of sine transforms k/(k² + a²) − k/(k² + b²), multiplied by 4π/k and divided by b − a, equals ft = 8πZ/((k² + a²)(k² + b²)). -/
theorem hulthen_sine_transforms_combine_to_product_form (k a b Z ft : ℝ) (hk : 0 < k) (ha : 0 < a) (hb : 0 < b) (hne : b - a ≠ 0)
    (eZ : Z = (a + b) / 2) (eft : ft = 8 * π * Z / ((k ^ 2 + a ^ 2) * (k ^ 2 + b ^ 2))) :
    4 * π / k * (k / (k ^ 2 + a ^ 2) - k / (k ^ 2 + b ^ 2)) / (b - a) = ft := by
  subst eft eZ
  field_simp
  ring

end TheCoulombCuspAndTheMomentum
